import Mathlib

/-!
# Pd(IV) to Pd(II): barriers for sequential and simultaneous two-electron transfer

A model palladium complex is reduced at an electrode with its ligand shell intact; n = 0, 1, 2 counts the electrons gained by Pd(IV). Solvent response is classical and linear. With one shared polarisation coordinate q, state n has free energy Gₙ(q) = L(q − n)² + gₙ, where L is the single-step reorganisation energy. Coupling is weak, so transition states are curve crossings. The minima are g₀ = 0, g₁ = Ds + u, g₂ = 2u. Here Ds = e(E₂ − E₁)/2 and u = e(E − (E₁ + E₂)/2), with elementary charge e, electrode potential E, and formal potentials E₁ for Pd(IV)/Pd(III) and E₂ for Pd(III)/Pd(II). Transferring s electrons from state m changes the minimum by dg = gₘ₊ₛ − gₘ. Summits are crossing heights above the Pd(IV) minimum. For vector q, th is the angle between the two steps' unit displacements.
-/

open Real

namespace PdIvToPdIiBarriers

/-- The polarisation-dependent free energy Lq² − 2Lnq of state n equals the parabola L(q − n)², centred at q = n, minus the constant Ln². -/
theorem solvent_energy_complete_square (L q n : ℝ) (hL : 0 < L) :
    L * q ^ 2 - 2 * L * n * q = L * (q - n) ^ 2 - L * n ^ 2 := by
  ring

/-- At q = m + s/2 + dg/(2sL), the parabolic term of state m exceeds that of state m + s by dg, so their free-energy curves cross there. -/
theorem free_energy_curves_cross (L s m dg : ℝ) (hL : 0 < L) (hs : 0 < s) :
    L * (m + s / 2 + dg / (2 * s * L) - m) ^ 2 - L * (m + s / 2 + dg / (2 * s * L) - m - s) ^ 2 = dg := by
  field_simp
  ring

/-- The crossing for the transfer of s electrons lies (Λ + dg)²/(4Λ) above the minimum of state m, where Λ = s²L. -/
theorem crossing_height_for_s_electrons (L s m dg : ℝ) (hL : 0 < L) (hs : 0 < s) :
    L * (m + s / 2 + dg / (2 * s * L) - m) ^ 2 = (s ^ 2 * L + dg) ^ 2 / (4 * s ^ 2 * L) := by
  field_simp
  ring

/-- At u = 0, the height Ds of Pd(III) plus the barrier of the second step equals the summit (L + Ds)²/(4L) of the first step. -/
theorem sequential_summits_equal_at_equilibrium (L Ds : ℝ) (hL : 0 < L) (hDs : 0 < Ds) :
    Ds + (L - Ds) ^ 2 / (4 * L) = (L + Ds) ^ 2 / (4 * L) := by
  field_simp
  ring

/-- At u = 0, the simultaneous barrier L minus the sequential summit equals (L − Ds)(3L + Ds)/(4L). -/
theorem barrier_difference_at_equilibrium (L Ds : ℝ) (hL : 0 < L) (hDs : 0 < Ds) :
    L - (L + Ds) ^ 2 / (4 * L) = (L - Ds) * (3 * L + Ds) / (4 * L) := by
  field_simp
  ring

/-- For any u, the summit of the Pd(III) → Pd(II) step equals the summit (L + Ds + u)²/(4L) of the Pd(IV) → Pd(III) step plus u(1 − Ds/L). -/
theorem second_summit_in_terms_of_first (L Ds u : ℝ) (hL : 0 < L) (hDs : 0 < Ds) :
    Ds + u + (L - Ds + u) ^ 2 / (4 * L) = (L + Ds + u) ^ 2 / (4 * L) + u * (1 - Ds / L) := by
  field_simp
  ring

/-- The summit for simultaneous transfer, with reorganisation energy 4L and free-energy change 2u, simplifies to (2L + u)²/(4L). -/
theorem simultaneous_summit_formula (L u : ℝ) (hL : 0 < L) :
    (4 * L + 2 * u) ^ 2 / (16 * L) = (2 * L + u) ^ 2 / (4 * L) := by
  ring

/-- The simultaneous summit minus the summit of the Pd(IV) → Pd(III) step equals (L − Ds)(3L + Ds + 2u)/(4L). -/
theorem simultaneous_minus_first_summit (L Ds u : ℝ) (hL : 0 < L) (hDs : 0 < Ds) :
    (2 * L + u) ^ 2 / (4 * L) - (L + Ds + u) ^ 2 / (4 * L) = (L - Ds) * (3 * L + Ds + 2 * u) / (4 * L) := by
  ring

/-- The simultaneous summit minus the summit of the Pd(III) → Pd(II) step equals (L − Ds)(3L + Ds − 2u)/(4L). -/
theorem simultaneous_minus_second_summit (L Ds u : ℝ) (hL : 0 < L) (hDs : 0 < Ds) :
    (2 * L + u) ^ 2 / (4 * L) - (Ds + u + (L - Ds + u) ^ 2 / (4 * L)) = (L - Ds) * (3 * L + Ds - 2 * u) / (4 * L) := by
  field_simp
  ring

/-- At u = 0 and Ds = L(2cos(th/2) − 1), the sequential summit (L + Ds)²/(4L) equals L cos²(th/2), the simultaneous barrier for displacements at angle th. -/
theorem barriers_equal_at_angle_threshold (L th : ℝ) (hL : 0 < L) :
    (L + L * (2 * cos (th / 2) - 1)) ^ 2 / (4 * L) = L * (cos (th / 2)) ^ 2 := by
  field_simp
  ring

end PdIvToPdIiBarriers
